import Mathlib

/-!
# Electronegativity equalisation for a molecule adsorbed on a metal

An adsorbed molecule exchanges electrons with a metal at zero temperature, with fixed nuclei and no interaction energy between the partners. Is and As are the molecule's ionisation energy and electron affinity, Xs = (Is + As)/2 is its electronegativity and etas = (Is − As)/2 its hardness. Phis is the metal's work function and etaM its hardness.

The molecule gains x electrons (x is continuous, and negative for a donor) and the metal gains −x. Their energy changes are taken to be the parabolas −Xs·x + etas·x² and −Phis·(−x) + etaM·x², respectively.

In an alternative description, the uncoupled molecule is a statistical mixture of integer charge states: the anion (probability pa, energy cost Phis − As), the cation (probability pc, energy cost Is − Phis) and the neutral molecule. Its mean electron gain is then pa − pc.
-/

open Real

namespace ElectronegativityEqualisationForAMoleculeAdsorbed

/-- The total energy change of molecule and metal on transferring x electrons equals (etas + etaM) times the squared deviation of x from (Xs − Phis)/(2(etas + etaM)), minus (Xs − Phis)²/(4(etas + etaM)). -/
theorem total_energy_completed_square (Xs etas etaM Phis x : ℝ) (hXs : 0 < Xs) (hetas : 0 < etas) (hetaM : 0 < etaM)
    (hPhis : 0 < Phis) :
    (-Xs) * x + etas * x ^ 2 + ((-Phis) * (-x) + etaM * x ^ 2) = (etas + etaM) * (x - (Xs - Phis) / (2 * (etas + etaM))) ^ 2 - (Xs - Phis) ^ 2 / (4 * (etas + etaM)) := by
  field_simp
  ring

/-- The derivative of −(Xs − Phis)²/(4·etas), the charge-transfer energy at zero metal hardness, with respect to the work function equals the electron transfer (Xs − Phis)/(2·etas). -/
theorem energy_derivative_wrt_work_function_eq_transfer (Xs etas Phis : ℝ) (hXs : 0 < Xs) (hetas : 0 < etas) (hPhis : 0 < Phis) :
    deriv (fun Phis ↦ (-(Xs - Phis) ^ 2) / (4 * etas)) Phis = (Xs - Phis) / (2 * etas) := by
  have hder : HasDerivAt (fun Phis ↦ (-(Xs - Phis) ^ 2) / (4 * etas)) _ Phis :=
    (((hasDerivAt_id' _).const_sub Xs).fun_pow 2).fun_neg.div_const (4 * etas)
  rw [hder.deriv]
  ring

/-- The mean energy cost of the mixture of charge states equals minus the mismatch (Is + As)/2 − Phis times the mean electron gain pa − pc, plus the hardness (Is − As)/2 times the probability pa + pc of being charged. -/
theorem mixture_energy_in_terms_of_mismatch_and_hardness (Is As Phis pa pc : ℝ) (hIs : 0 < Is) (hAs : 0 < As) (hPhis : 0 < Phis) (hpa : 0 < pa)
    (hpc : 0 < pc) :
    pa * (Phis - As) + pc * (Is - Phis) = (-((Is + As) / 2 - Phis)) * (pa - pc) + (Is - As) / 2 * (pa + pc) := by
  ring

/-- For electron gains +1, −1 and 0 with probabilities pa, pc and 1 − pa − pc, the variance about the mean pa − pc equals pa + pc − (pa − pc)². -/
theorem mixture_electron_number_variance (pa pc : ℝ) (hpa : 0 < pa) (hpc : 0 < pc) :
    pa * (1 - (pa - pc)) ^ 2 + pc * ((-1) - (pa - pc)) ^ 2 + (1 - pa - pc) * (pa - pc) ^ 2 = pa + pc - (pa - pc) ^ 2 := by
  ring

end ElectronegativityEqualisationForAMoleculeAdsorbed
